import Mathlib

/-!
# Scalar-relativistic radial equations: spin-orbit term, mass factor and s levels

One electron obeys Dirac's radial equations in a spherical potential V (atomic units), with radius r, nuclear charge Zs, light speed cs, energy En excluding rest energy, orbital quantum number ls and Dirac quantum number kap. The mass factor M = 1+(En−V)/(2cs²) is Mt for the trial potential Vt = −Zs·exp(−r)/r, Mc for the Coulomb potential Vc, and Mf for V = 0. Mx is Mc expressed in x = Zs·r and es = En/Zs²; r0s is the radius where Mc = 2Mf. Pt (a trial function) and Ft are r times the large and small components; Qt is Ft shifted. The spin-orbit potential is W = −(kap+1)(dV/dr)/(4M²cs²r), and xit = (dVt/dr)/(2Mt²cs²r).

For s levels, b = (Zs/cs)² and Δ = 1−√(1−b); n is a one-electron ion's principal quantum number, and nu is a model atom's nonrelativistic effective quantum number, which relativity is assumed to lower by Δ.
-/

open Real

namespace ScalarRelativisticRadialEquationsSpinOrbit

/-- Take the trial potential Vt and Pt = r²·exp(−r), with positive En and kap, and let Ft be given by Dirac's first radial equation. Then Qt = Ft − (kap+1)Pt/(2·Mt·cs·r) satisfies dPt/dr = 2·Mt·cs·Qt + Pt/r. -/
theorem shifted_first_radial_equation_for_trial_function (r Zs cs En kap Vt Mt Pt Ft Qt : ℝ) (hr : 0 < r) (hZs : 0 < Zs) (hcs : 0 < cs)
    (hEn : 0 < En) (hkap : 0 < kap) (hne : 2 * Mt * cs ≠ 0) (hne1 : 2 * Mt * cs * r ≠ 0)
    (eVt : Vt = (-Zs) * exp (-r) / r) (eMt : Mt = 1 + (En - Vt) / (2 * cs ^ 2))
    (ePt : Pt = r ^ 2 * exp (-r))
    (eFt : Ft = (deriv (fun r ↦ r ^ 2 * exp (-r)) r + kap * Pt / r) / (2 * Mt * cs))
    (eQt : Qt = Ft - (kap + 1) * Pt / (2 * Mt * cs * r)) :
    deriv (fun r ↦ r ^ 2 * exp (-r)) r = 2 * Mt * cs * Qt + Pt / r := by
  subst eQt eFt ePt eMt eVt
  have hder : HasDerivAt (fun r ↦ r ^ 2 * exp (-r)) _ r :=
    ((hasDerivAt_id' _).fun_pow 2).fun_mul (hasDerivAt_id' _).fun_neg.exp
  rw [hder.deriv]
  grind

/-- For the trial potential Vt at a fixed positive energy, W for j = ls + 1/2 weighted by 2ls + 2 is the negative of W for j = ls − 1/2 weighted by 2ls. -/
theorem weighted_spin_orbit_terms_cancel (r Zs cs En ls : ℝ) (hr : 0 < r) (hZs : 0 < Zs) (hcs : 0 < cs) (hEn : 0 < En)
    (hls : 0 < ls)
    (hne : 4 * (1 + (En - (-Zs) * exp (-r) / r) / (2 * cs ^ 2)) ^ 2 * cs ^ 2 * r ≠ 0) :
    (2 * ls + 2) * ((-((-(ls + 1)) + 1)) * deriv (fun r ↦ (-Zs) * exp (-r) / r) r / (4 * (1 + (En - (-Zs) * exp (-r) / r) / (2 * cs ^ 2)) ^ 2 * cs ^ 2 * r)) = (-2) * ls * ((-(ls + 1)) * deriv (fun r ↦ (-Zs) * exp (-r) / r) r / (4 * (1 + (En - (-Zs) * exp (-r) / r) / (2 * cs ^ 2)) ^ 2 * cs ^ 2 * r)) := by
  have hder : HasDerivAt (fun r ↦ (-Zs) * exp (-r) / r) _ r :=
    ((hasDerivAt_id' _).fun_neg.exp.const_mul (-Zs)).fun_div (hasDerivAt_id' _) (by positivity)
  rw [hder.deriv]
  ring

/-- At radius x/Zs and positive energy Zs²·es, the Coulomb mass factor equals 1 + (Zs/cs)²(es + 1/x)/2, in which Zs and cs appear only through their ratio. -/
theorem coulomb_mass_factor_in_scaled_variables (Zs cs x es Mx : ℝ) (hZs : 0 < Zs) (hcs : 0 < cs) (hx : 0 < x) (hes : 0 < es)
    (eMx : Mx = 1 + (Zs / cs) ^ 2 * (es + 1 / x) / 2) :
    1 + (Zs ^ 2 * es - (-Zs) / (x / Zs)) / (2 * cs ^ 2) = Mx := by
  subst eMx
  field_simp
  ring

/-- At positive energy, the Coulomb mass factor is the free-electron mass factor times 1 + r0s/r, where r0s = Zs/(2cs² + En). -/
theorem coulomb_mass_factor_factorizes (r Zs cs En Vc Mc Mf r0s : ℝ) (hr : 0 < r) (hZs : 0 < Zs) (hcs : 0 < cs) (hEn : 0 < En)
    (eVc : Vc = (-Zs) / r) (eMc : Mc = 1 + (En - Vc) / (2 * cs ^ 2))
    (eMf : Mf = 1 + En / (2 * cs ^ 2)) (er0s : r0s = Zs / (2 * cs ^ 2 + En)) :
    Mc = Mf * (1 + r0s / r) := by
  subst er0s eMf eMc eVc
  field_simp
  ring

/-- For positive kap and En, the expression −r0s/[kap·(r + r0s)], which is the ratio of the spin-orbit to the centrifugal term for a point nucleus, has derivative 1/(kap·r0s) with respect to r at r = 0. -/
theorem spin_orbit_to_centrifugal_ratio_slope_at_origin (Zs cs En kap r0s : ℝ) (hZs : 0 < Zs) (hcs : 0 < cs) (hEn : 0 < En) (hkap : 0 < kap)
    (hne : kap * (0 + Zs / (2 * cs ^ 2 + En)) ≠ 0) (er0s : r0s = Zs / (2 * cs ^ 2 + En)) :
    deriv (fun r ↦ (-(Zs / (2 * cs ^ 2 + En))) / (kap * (r + Zs / (2 * cs ^ 2 + En)))) 0 = 1 / (kap * r0s) := by
  subst er0s
  have hder : HasDerivAt (fun r ↦ (-(Zs / (2 * cs ^ 2 + En))) / (kap * (r + Zs / (2 * cs ^ 2 + En)))) _ 0 :=
    (hasDerivAt_const _ (-(Zs / (2 * cs ^ 2 + En)))).fun_div (((hasDerivAt_id' _).add_const (Zs / (2 * cs ^ 2 + En))).const_mul kap) (by positivity)
  rw [hder.deriv]
  field_simp
  ring

/-- The Dirac-Coulomb binding energy of an s level in units of cs²/(2n²), namely 2n²[1 − 1/√(1 + b/(n−Δ)²)], has derivative 1 with respect to b at b = 0. -/
theorem scaled_dirac_binding_energy_has_unit_slope_at_zero_coupling (n : ℝ) (hn : 0 < n) (hne : √(1 + 0 / (n - (1 - √(1 - 0))) ^ 2) ≠ 0)
    (hne1 : (n - (1 - √(1 - 0))) ^ 2 ≠ 0) :
    deriv (fun b ↦ 2 * n ^ 2 * (1 - 1 / √(1 + b / (n - (1 - √(1 - b))) ^ 2))) 0 = 1 := by
  have hder : HasDerivAt (fun b ↦ 2 * n ^ 2 * (1 - 1 / √(1 + b / (n - (1 - √(1 - b))) ^ 2))) _ 0 :=
    (((hasDerivAt_const _ 1).fun_div ((((hasDerivAt_id' _).fun_div ((((((hasDerivAt_id' _).const_sub 1).sqrt (by positivity)).const_sub 1).const_sub n).fun_pow 2) (by positivity)).const_add 1).sqrt (by positivity)) (by positivity)).const_sub 1).const_mul (2 * n ^ 2)
  rw [hder.deriv]
  grind

/-- The model atom's fractional relativistic gain in binding energy, 1/(1 − Δ/nu)² − 1, has derivative 1/nu with respect to b at b = 0. -/
theorem model_atom_binding_gain_slope_at_zero_coupling (nu : ℝ) (hnu : 0 < nu) (hne : (1 - (1 - √(1 - 0)) / nu) ^ 2 ≠ 0) :
    deriv (fun b ↦ 1 / (1 - (1 - √(1 - b)) / nu) ^ 2 - 1) 0 = 1 / nu := by
  have hder : HasDerivAt (fun b ↦ 1 / (1 - (1 - √(1 - b)) / nu) ^ 2 - 1) _ 0 :=
    ((hasDerivAt_const _ 1).fun_div (((((((hasDerivAt_id' _).const_sub 1).sqrt (by positivity)).const_sub 1).div_const nu).const_sub 1).fun_pow 2) (by positivity)).sub_const 1
  rw [hder.deriv]
  ring

end ScalarRelativisticRadialEquationsSpinOrbit
